import Mathlib

/-!
# Young's modulus of silicon along [100] and its elastic constants

A slender beam of silicon, a cubic crystal, has its axis along [100] and its faces and side walls normal to the other two cube axes. It is linearly elastic and in uniaxial stress along its axis, so the lateral stresses are zero. The symbols c11 and c12 are the elastic constants C₁₁ and C₁₂ of the crystal, both taken as positive. Ef is the Young's modulus along the beam axis, the ratio of axial stress to axial strain, given by Ef = c11 − 2·c12²/(c11 + c12).
-/

open Real

namespace YoungSModulusOfSiliconAlong

/-- The partial derivative of the Young's modulus along [100] with respect to c11, at fixed c12, is 1 + 2·c12²/(c11 + c12)². -/
theorem deriv_young_modulus_wrt_c11 (c11 c12 : ℝ) (hc11 : 0 < c11) (hc12 : 0 < c12) :
    deriv (fun c11 ↦ c11 - 2 * c12 ^ 2 / (c11 + c12)) c11 = 1 + 2 * c12 ^ 2 / (c11 + c12) ^ 2 := by
  have hder : HasDerivAt (fun c11 ↦ c11 - 2 * c12 ^ 2 / (c11 + c12)) _ c11 :=
    (hasDerivAt_id' _).fun_sub ((hasDerivAt_const _ (2 * c12 ^ 2)).fun_div ((hasDerivAt_id' _).add_const c12) (by positivity))
  rw [hder.deriv]
  ring

/-- The Young's modulus along [100] equals c11 times its partial derivative with respect to c11 plus c12 times its partial derivative with respect to c12. -/
theorem young_modulus_euler_relation (c11 c12 Ef : ℝ) (hc11 : 0 < c11) (hc12 : 0 < c12)
    (eEf : Ef = c11 - 2 * c12 ^ 2 / (c11 + c12)) :
    c11 * deriv (fun c11 ↦ c11 - 2 * c12 ^ 2 / (c11 + c12)) c11 + c12 * deriv (fun c12 ↦ c11 - 2 * c12 ^ 2 / (c11 + c12)) c12 = Ef := by
  subst eEf
  have hder1 : HasDerivAt (fun c11 ↦ c11 - 2 * c12 ^ 2 / (c11 + c12)) _ c11 :=
    (hasDerivAt_id' _).fun_sub ((hasDerivAt_const _ (2 * c12 ^ 2)).fun_div ((hasDerivAt_id' _).add_const c12) (by positivity))
  have hder2 : HasDerivAt (fun c12 ↦ c11 - 2 * c12 ^ 2 / (c11 + c12)) _ c12 :=
    ((((hasDerivAt_id' _).fun_pow 2).const_mul 2).fun_div ((hasDerivAt_id' _).const_add c11) (by positivity)).const_sub c11
  rw [hder1.deriv, hder2.deriv]
  field_simp
  ring

end YoungSModulusOfSiliconAlong
